import Mathlib

/-!
# Arrhenius slopes of germanium regrowth with neutral and charged interface defects

An amorphous–crystalline germanium interface advances through neutral and singly negative defects sharing one bond-rearrangement barrier and prefactor. Its velocity is v = A·exp(−b·e0)(1+r), where b = 1/(k_BT), e0 is the neutral defect's formation energy plus the barrier, and r is the equilibrium negative-to-neutral density ratio. A, e0, level positions and the conduction- and valence-band densities N_c, N_v are constant.

With fully ionised arsenic, r = q·exp(x) and x = b·d, where d is the defect level's depth below the conduction-band edge E_c. Here q = ½·exp(b(E_F−E_c)) is constant, E_F being the Fermi level. Both fs and fx denote the charged fraction f = r/(1+r). Misreading the Arrhenius slope e0−f·d as a lowered barrier gives the wrong velocity v′ = A·exp(−b(e0−f·d)).

Without doping, r = q·exp(−b·dm), where now q = ½·√(N_v/N_c) and dm is the defect level's height above midgap.
-/

open Real

namespace ArrheniusSlopesOfGermaniumRegrowthWith

/-- For positive b, e0, d and q, the derivative of b(e0 − f·d) with respect to b, with the charged fraction f varying with b, is e0 − fs·d − b·d²·fs(1 − fs). This is the Arrhenius slope −∂ln v′/∂b of the wrong velocity. -/
theorem arrhenius_slope_of_misread_velocity (b e0 d q fs : ℝ) (hb : 0 < b) (he0 : 0 < e0) (hd : 0 < d) (hq : 0 < q)
    (efs : fs = q * exp (b * d) / (1 + q * exp (b * d))) :
    deriv (fun b ↦ b * (e0 - q * exp (b * d) / (1 + q * exp (b * d)) * d)) b = e0 - fs * d - b * d ^ 2 * fs * (1 - fs) := by
  subst efs
  have hder : HasDerivAt (fun b ↦ b * (e0 - q * exp (b * d) / (1 + q * exp (b * d)) * d)) _ b :=
    (hasDerivAt_id' _).fun_mul ((((((hasDerivAt_id' _).mul_const d).exp.const_mul q).fun_div ((((hasDerivAt_id' _).mul_const d).exp.const_mul q).const_add 1) (by positivity)).mul_const d).const_sub e0)
  rw [hder.deriv]
  field_simp
  ring

/-- For x > 0 and fixed q > 0, the logarithmic velocity ratio ln(v/v′) = ln(1 + q·exp(x)) − f·x, with f varying with x, has derivative −x·fx(1 − fx) with respect to x. -/
theorem derivative_of_log_true_to_misread_velocity_ratio (q x fx : ℝ) (hq : 0 < q) (hx : 0 < x) (efx : fx = q * exp x / (1 + q * exp x)) :
    deriv (fun x ↦ log (1 + q * exp x) - q * exp x / (1 + q * exp x) * x) x = (-x) * fx * (1 - fx) := by
  subst efx
  have hder : HasDerivAt (fun x ↦ log (1 + q * exp x) - q * exp x / (1 + q * exp x) * x) _ x :=
    ((((hasDerivAt_id' _).exp.const_mul q).const_add 1).log (by positivity)).fun_sub ((((hasDerivAt_id' _).exp.const_mul q).fun_div (((hasDerivAt_id' _).exp.const_mul q).const_add 1) (by positivity)).fun_mul (hasDerivAt_id' _))
  rw [hder.deriv]
  field_simp
  ring

/-- For positive b, e0, q and dm, the Arrhenius slope −∂ln v/∂b of undoped growth is e0 + dm·r/(1 + r), where r = q·exp(−b·dm). -/
theorem arrhenius_slope_of_undoped_growth (b e0 q dm : ℝ) (hb : 0 < b) (he0 : 0 < e0) (hq : 0 < q) (hdm : 0 < dm) :
    -deriv (fun b ↦ (-b) * e0 + log (1 + q * exp ((-b) * dm))) b = e0 + dm * q * exp ((-b) * dm) / (1 + q * exp ((-b) * dm)) := by
  have hder : HasDerivAt (fun b ↦ (-b) * e0 + log (1 + q * exp ((-b) * dm))) _ b :=
    ((hasDerivAt_id' _).fun_neg.mul_const e0).fun_add (((((hasDerivAt_id' _).fun_neg.mul_const dm).exp.const_mul q).const_add 1).log (by positivity))
  rw [hder.deriv]
  ring

end ArrheniusSlopesOfGermaniumRegrowthWith
